import Mathlib

/-!
# Sensitivity of boron surface concentration and diffusivity in silicon to dose and front depth

Boron diffuses into boron-free silicon from a surface held at a fixed concentration C_s. It is fully ionized, carriers are non-degenerate, and the hole concentration equals the boron concentration, which is well above the intrinsic carrier concentration m. Boron moves through one singly positive defect species in local equilibrium, and the electric field of the holes adds to its flux.

After the annealing time tt, the boron dose per area is qq and the front depth, extrapolated to zero concentration, is xx. The constants are kk = qq/(C_s·xx) and bb = xx/√(D_s·tt), where D_s is the effective diffusivity at the surface. With the intrinsic boron diffusivity D_i, the model gives D_s = 2·D_i·C_s/m, and so C_s = qq/(kk·xx) and D_i = kk·m·xx³/(2·bb²·tt·qq).
-/

open Real

namespace SensitivityOfBoronSurfaceConcentrationAnd

/-- At fixed front depth, the derivative of the logarithm of the surface concentration with respect to the logarithm of the dose is 1. -/
theorem deriv_log_surface_concentration_wrt_log_dose (xx qq kk : ℝ) (hxx : 0 < xx) (hqq : 0 < qq) (hkk : 0 < kk) :
    qq * deriv (fun qq ↦ log (qq / (kk * xx))) qq = 1 := by
  have hder : HasDerivAt (fun qq ↦ log (qq / (kk * xx))) _ qq :=
    ((hasDerivAt_id' _).div_const (kk * xx)).log (by positivity)
  rw [hder.deriv]
  field_simp

/-- At fixed dose, the derivative of the logarithm of the surface concentration with respect to the logarithm of the front depth is −1. -/
theorem deriv_log_surface_concentration_wrt_log_front_depth (xx qq kk : ℝ) (hxx : 0 < xx) (hqq : 0 < qq) (hkk : 0 < kk) :
    xx * deriv (fun xx ↦ log (qq / (kk * xx))) xx = -1 := by
  have hder : HasDerivAt (fun xx ↦ log (qq / (kk * xx))) _ xx :=
    ((hasDerivAt_const _ qq).fun_div ((hasDerivAt_id' _).const_mul kk) (by positivity)).log (by positivity)
  rw [hder.deriv]
  field_simp
  ring

/-- At fixed dose, annealing time and intrinsic carrier concentration, the derivative of the logarithm of the intrinsic diffusivity with respect to the logarithm of the front depth is 3. -/
theorem deriv_log_intrinsic_diffusivity_wrt_log_front_depth (tt m xx qq kk bb : ℝ) (htt : 0 < tt) (hm : 0 < m) (hxx : 0 < xx) (hqq : 0 < qq)
    (hkk : 0 < kk) (hbb : 0 < bb) :
    xx * deriv (fun xx ↦ log (kk * m * xx ^ 3 / (2 * bb ^ 2 * tt * qq))) xx = 3 := by
  have hder : HasDerivAt (fun xx ↦ log (kk * m * xx ^ 3 / (2 * bb ^ 2 * tt * qq))) _ xx :=
    ((((hasDerivAt_id' _).fun_pow 3).const_mul (kk * m)).div_const (2 * bb ^ 2 * tt * qq)).log (by positivity)
  rw [hder.deriv]
  field_simp
  ring

/-- At fixed front depth, annealing time and intrinsic carrier concentration, the derivative of the logarithm of the intrinsic diffusivity with respect to the logarithm of the dose is −1. -/
theorem deriv_log_intrinsic_diffusivity_wrt_log_dose (tt m xx qq kk bb : ℝ) (htt : 0 < tt) (hm : 0 < m) (hxx : 0 < xx) (hqq : 0 < qq)
    (hkk : 0 < kk) (hbb : 0 < bb) :
    qq * deriv (fun qq ↦ log (kk * m * xx ^ 3 / (2 * bb ^ 2 * tt * qq))) qq = -1 := by
  have hder : HasDerivAt (fun qq ↦ log (kk * m * xx ^ 3 / (2 * bb ^ 2 * tt * qq))) _ qq :=
    ((hasDerivAt_const _ (kk * m * xx ^ 3)).fun_div ((hasDerivAt_id' _).const_mul (2 * bb ^ 2 * tt)) (by positivity)).log (by positivity)
  rw [hder.deriv]
  field_simp
  ring

end SensitivityOfBoronSurfaceConcentrationAnd
